import Mathlib

/-!
# Nucleation of copper on a TaN electrode: interface energy, barrier shape and slope of the rate

Copper is deposited on flat TaN at overpotential η. A cluster of n atoms is modelled as a spherical cap with radius of curvature r and contact angle θ; cs = cos θ. Both θ and the copper–electrolyte interface energy γ are constant. By Young's equation, the base contributes −γ·cs per unit area.

Forming a cluster costs ΔG = −n·ms + aa·n^(2/3), where ms = Δμ = zeη is the free energy released per deposited atom (z = 2, e the elementary charge) and aa is the interface energy coefficient. The barrier ΔG* = 4aa³/(27ms²) lies at the critical size n* = (2aa/(3ms))³. With x = (n/n*)^(1/3) and y = x − 1, ΔG/ΔG* = 3x² − 2x³.

In the Zeldovich approximation, the steady nucleation rate J at temperature T satisfies k_BT·ln(J/K) = al·ms − ΔG*, where al is the cathodic transfer coefficient and K is independent of η.
-/

open Real

namespace NucleationOfCopperOnATan

/-- The curved area 2πr²(1 − cos θ) of the cap, minus cos θ times its base area πr²(1 − cos²θ), equals the area 4πr² of the full sphere times the shape factor (2 − 3cos θ + cos³θ)/4. -/
theorem cap_interface_term_eq_sphere_area_mul_shape_factor (r cs : ℝ) (hr : 0 < r) (hcs : 0 < cs) :
    2 * π * r ^ 2 * (1 - cs) - π * r ^ 2 * cs * (1 - cs ^ 2) = 4 * π * r ^ 2 * (2 - 3 * cs + cs ^ 3) / 4 := by
  ring

/-- With x = 1 + y, the reduced work of formation 3x² − 2x³ equals 1 − 3y² − 2y³ exactly. -/
theorem reduced_formation_work_expanded_about_critical_size (y : ℝ) :
    3 * (1 + y) ^ 2 - 2 * (1 + y) ^ 3 = 1 - 3 * y ^ 2 - 2 * y ^ 3 := by
  ring

/-- For positive aa, ms and al, the derivative of al·ms − 4aa³/(27ms²), the expression for k_BT·ln(J/K), with respect to ms = Δμ equals the transfer coefficient al plus the critical size (2aa/(3ms))³. -/
theorem deriv_rate_exponent_eq_transfer_coeff_add_critical_size (aa ms al : ℝ) (haa : 0 < aa) (hms : 0 < ms) (hal : 0 < al) :
    deriv (fun ms ↦ al * ms - 4 * aa ^ 3 / (27 * ms ^ 2)) ms = al + (2 * aa / (3 * ms)) ^ 3 := by
  have hder : HasDerivAt (fun ms ↦ al * ms - 4 * aa ^ 3 / (27 * ms ^ 2)) _ ms :=
    ((hasDerivAt_id' _).const_mul al).fun_sub ((hasDerivAt_const _ (4 * aa ^ 3)).fun_div (((hasDerivAt_id' _).fun_pow 2).const_mul 27) (by positivity))
  rw [hder.deriv]
  field_simp
  ring

end NucleationOfCopperOnATan
